import Mathlib

/-!
# Expanding the reciprocal gap of an oil-filled joint

Oil at rest with constant conductivity fills the gap between a grooved lid and a flat base, each at a uniform temperature. The gap varies slowly along the joint, so heat is taken to cross each narrow column of oil perpendicular to the base. The local heat flux is then the oil conductivity times the temperature difference between lid and base, divided by Y + u.

Y is the mean gap plus the total jump length, which is the thickness of oil that would take up the same temperature difference as the jumps at the two surfaces together. u is the local gap minus the mean gap. Both are lengths, and both are taken as positive here, so the point considered lies where the gap is wider than its mean.
-/

open Real

namespace ExpandingTheReciprocalGapOfAn

/-- Where the gap is wider than its mean, the reciprocal of the local gap plus jump length equals its first-order expansion in the gap deviation, 1/Y − u/Y², plus the exact remainder u²/(Y²(Y + u)). -/
theorem reciprocal_gap_eq_first_order_add_remainder (Y u : ℝ) (hY : 0 < Y) (hu : 0 < u) :
    1 / (Y + u) = 1 / Y - u / Y ^ 2 + u ^ 2 / (Y ^ 2 * (Y + u)) := by
  field_simp
  ring

/-- Where the gap is wider than its mean, the remainder u²/(Y²(Y + u)) equals the term u²/Y³, quadratic in the gap deviation, minus the exact remainder u³/(Y³(Y + u)). -/
theorem remainder_eq_quadratic_sub_cubic_remainder (Y u : ℝ) (hY : 0 < Y) (hu : 0 < u) :
    u ^ 2 / (Y ^ 2 * (Y + u)) = u ^ 2 / Y ^ 3 - u ^ 3 / (Y ^ 3 * (Y + u)) := by
  field_simp
  ring

end ExpandingTheReciprocalGapOfAn
